import Mathlib

/-!
# Band edges of CuCl and cubic ABX₃ under lattice expansion

In a tight-binding model of zinc-blende CuCl, Cl p and Cu d orbitals couple in pairs at Γ, and so do the Cl s and Cu s orbitals. In cubic ABX₃, the B s orbital couples to X p orbitals at the zone corner R. The lattice is static and expands uniformly, and on-site energies stay fixed.

x = ln(d/d₀), with bond length d and reference length d₀. ep, ed and es are the on-site energies of the p, d and B s orbitals, and ds is the difference between the two s energies in CuCl. w0 is the p–d pair coupling at d₀, taken positive; it scales as d⁻ⁿ. Eup is the upper p–d level at d₀ and Sx its height above the mean of ep and ed. vv is the magnitude at d₀ of the nearest-neighbour coupling, s–s in CuCl and s–p in ABX₃; it scales as d⁻².
-/

open Real

namespace BandEdgesOfCuclAndCubic

/-- In the upper level of a p–d pair, the product of the normalized p and d amplitudes equals the coupling divided by twice the level's height above the mean on-site energy. -/
theorem upper_pd_level_amplitude_product (ed ep w0 Sx Eup : ℝ) (hed : 0 < ed) (hep : 0 < ep) (hw0 : 0 < w0)
    (hne : w0 ^ 2 + (Eup - ep) ^ 2 ≠ 0) (hne1 : 2 * Sx ≠ 0)
    (eSx : Sx = √((ed - ep) ^ 2 / 4 + w0 ^ 2)) (eEup : Eup = (ed + ep) / 2 + Sx) :
    w0 * (Eup - ep) / (w0 ^ 2 + (Eup - ep) ^ 2) = w0 / (2 * Sx) := by
  subst eEup eSx
  grind

/-- The derivative of the upper p–d level with respect to the logarithm of the bond length is −n times the squared coupling, divided by the level's height above the mean on-site energy. -/
theorem deriv_upper_pd_level_log_bond_length (ed ep w0 n x : ℝ) (hed : 0 < ed) (hep : 0 < ep) (hw0 : 0 < w0) (hn : 0 < n) (hx : 0 < x)
    (hne : √((ed - ep) ^ 2 / 4 + w0 ^ 2 * exp ((-2) * n * x)) ≠ 0) :
    deriv (fun x ↦ (ed + ep) / 2 + √((ed - ep) ^ 2 / 4 + w0 ^ 2 * exp ((-2) * n * x))) x = (-n) * w0 ^ 2 * exp ((-2) * n * x) / √((ed - ep) ^ 2 / 4 + w0 ^ 2 * exp ((-2) * n * x)) := by
  have hder : HasDerivAt (fun x ↦ (ed + ep) / 2 + √((ed - ep) ^ 2 / 4 + w0 ^ 2 * exp ((-2) * n * x))) _ x :=
    (((((hasDerivAt_id' _).const_mul ((-2) * n)).exp.const_mul (w0 ^ 2)).const_add ((ed - ep) ^ 2 / 4)).sqrt (by positivity)).const_add ((ed + ep) / 2)
  rw [hder.deriv]
  ring

/-- Half the splitting of the two s levels at Γ has a derivative with respect to the logarithm of the bond length equal to −2 times the squared total s–s coupling, divided by this half-splitting. -/
theorem deriv_half_ss_splitting_log_bond_length (x vv ds : ℝ) (hx : 0 < x) (hvv : 0 < vv) (hds : 0 < ds) :
    deriv (fun x ↦ √(ds ^ 2 / 4 + 16 * vv ^ 2 * exp ((-4) * x))) x = (-32) * vv ^ 2 * exp ((-4) * x) / √(ds ^ 2 / 4 + 16 * vv ^ 2 * exp ((-4) * x)) := by
  have hder : HasDerivAt (fun x ↦ √(ds ^ 2 / 4 + 16 * vv ^ 2 * exp ((-4) * x))) _ x :=
    ((((hasDerivAt_id' _).const_mul (-4)).exp.const_mul (16 * vv ^ 2)).const_add (ds ^ 2 / 4)).sqrt (by positivity)
  rw [hder.deriv]
  ring

/-- For cubic ABX₃ at R, the derivative of the upper s–p level with respect to the logarithm of the bond length is −2 times the total squared s–p coupling, divided by the level's height above the mean on-site energy. -/
theorem deriv_upper_sp_level_log_bond_length (ep x vv es : ℝ) (hep : 0 < ep) (hx : 0 < x) (hvv : 0 < vv) (hes : 0 < es)
    (hne : √((ep - es) ^ 2 / 4 + 12 * vv ^ 2 * exp ((-4) * x)) ≠ 0) :
    deriv (fun x ↦ (es + ep) / 2 + √((ep - es) ^ 2 / 4 + 12 * vv ^ 2 * exp ((-4) * x))) x = (-24) * vv ^ 2 * exp ((-4) * x) / √((ep - es) ^ 2 / 4 + 12 * vv ^ 2 * exp ((-4) * x)) := by
  have hder : HasDerivAt (fun x ↦ (es + ep) / 2 + √((ep - es) ^ 2 / 4 + 12 * vv ^ 2 * exp ((-4) * x))) _ x :=
    (((((hasDerivAt_id' _).const_mul (-4)).exp.const_mul (12 * vv ^ 2)).const_add ((ep - es) ^ 2 / 4)).sqrt (by positivity)).const_add ((es + ep) / 2)
  rw [hder.deriv]
  ring

end BandEdgesOfCuclAndCubic
